import Mathlib

/-!
# Growth of a circular island by adatom diffusion

A circular island of radius R, one atomic layer high, grows at the centre of a round cell of radius C. Atoms arrive uniformly with flux F per area and time and diffuse with coefficient D; each occupies the area A in the island. The edge absorbs every adatom that reaches it, none cross the cell boundary, and none evaporate or form new islands. The density is quasi-steady: at distance r from the centre it is F/(4D)·(R² − r² + 2C² ln(r/R)) on the lower terrace and F/(4D)·(R² − r²) on top of the island. The edge speed is FAC²/(2R).

q is the island radius at time zero, t the time, s the distance from the edge at which densities are sampled, and u the length of a time step. The level-set function phi = r² − q² − FAC²t is zero at the edge.
-/

open Real

namespace GrowthOfACircularIslandBy

/-- The adatom density on the lower terrace vanishes at the island edge. -/
theorem lower_terrace_density_zero_at_edge (R C F D : ℝ) (hR : 0 < R) (hC : 0 < C) (hF : 0 < F) (hD : 0 < D) :
    F / (4 * D) * (R ^ 2 - R ^ 2 + 2 * C ^ 2 * log (R / R)) = 0 := by
  norm_num

/-- The radius √(q² + FAC²t) has the time derivative FAC² divided by twice that radius, as the growth law requires. -/
theorem island_radius_satisfies_growth_law (C F A t q : ℝ) (hC : 0 < C) (hF : 0 < F) (hA : 0 < A) (ht : 0 < t) (hq : 0 < q) :
    deriv (fun t ↦ √(q ^ 2 + F * A * C ^ 2 * t)) t = F * A * C ^ 2 / (2 * √(q ^ 2 + F * A * C ^ 2 * t)) := by
  have hder : HasDerivAt (fun t ↦ √(q ^ 2 + F * A * C ^ 2 * t)) _ t :=
    (((hasDerivAt_id' _).const_mul (F * A * C ^ 2)).const_add (q ^ 2)).sqrt (by positivity)
  rw [hder.deriv]
  ring

/-- As the edge moves, the quasi-steady density at a fixed point of the lower terrace changes at a rate that, divided by the flux, equals −FAC²/(4D)·(C²/R² − 1). -/
theorem lower_terrace_density_rate_relative_to_flux (r R C F D A : ℝ) (hr : 0 < r) (hR : 0 < R) (hC : 0 < C) (hF : 0 < F) (hD : 0 < D)
    (hA : 0 < A) :
    deriv (fun R ↦ F / (4 * D) * (R ^ 2 - r ^ 2 + 2 * C ^ 2 * log (r / R))) R * F * A * C ^ 2 / (2 * R) / F = (-F) * A * C ^ 2 / (4 * D) * (C ^ 2 / R ^ 2 - 1) := by
  have hder : HasDerivAt (fun R ↦ F / (4 * D) * (R ^ 2 - r ^ 2 + 2 * C ^ 2 * log (r / R))) _ R :=
    ((((hasDerivAt_id' _).fun_pow 2).sub_const (r ^ 2)).fun_add ((((hasDerivAt_const _ r).fun_div (hasDerivAt_id' _) (by positivity)).log (by positivity)).const_mul (2 * C ^ 2))).const_mul (F / (4 * D))
  rw [hder.deriv]
  field_simp
  ring

/-- As the edge moves, the quasi-steady density at a fixed point on top of the island changes at a rate that, divided by the flux, equals FAC²/(4D). -/
theorem island_top_density_rate_relative_to_flux (r R C F D A : ℝ) (hr : 0 < r) (hR : 0 < R) (hC : 0 < C) (hF : 0 < F) (hD : 0 < D)
    (hA : 0 < A) :
    deriv (fun R ↦ F / (4 * D) * (R ^ 2 - r ^ 2)) R * F * A * C ^ 2 / (2 * R) / F = F * A * C ^ 2 / (4 * D) := by
  have hder : HasDerivAt (fun R ↦ F / (4 * D) * (R ^ 2 - r ^ 2)) _ R :=
    (((hasDerivAt_id' _).fun_pow 2).sub_const (r ^ 2)).const_mul (F / (4 * D))
  rw [hder.deriv]
  field_simp
  ring

/-- The edge speed computed from the densities at distance s on either side of the edge equals the exact speed FAC²/(2R) times the factor (R/s)·ln(1 + s/R) − sR/C². -/
theorem edge_speed_from_one_sided_differences (R C F D A s : ℝ) (hR : 0 < R) (hC : 0 < C) (hF : 0 < F) (hD : 0 < D) (hA : 0 < A)
    (hs : 0 < s) :
    A * D * (F / (4 * D) * (R ^ 2 - (R + s) ^ 2 + 2 * C ^ 2 * log ((R + s) / R)) + F / (4 * D) * (R ^ 2 - (R - s) ^ 2)) / s = F * A * C ^ 2 / (2 * R) * (R / s * log (1 + s / R) - s * R / C ^ 2) := by
  field_simp
  ring

/-- The function r² − q² − FAC²t satisfies the level-set equation when the front speed is extended to all radii as FAC²/(2r). -/
theorem radial_level_set_function_solves_equation (r C F A t q : ℝ) (hr : 0 < r) (hC : 0 < C) (hF : 0 < F) (hA : 0 < A) (ht : 0 < t)
    (hq : 0 < q) :
    deriv (fun t ↦ r ^ 2 - q ^ 2 - F * A * C ^ 2 * t) t + F * A * C ^ 2 / (2 * r) * deriv (fun r ↦ r ^ 2 - q ^ 2 - F * A * C ^ 2 * t) r = 0 := by
  have hder1 : HasDerivAt (fun t ↦ r ^ 2 - q ^ 2 - F * A * C ^ 2 * t) _ t :=
    ((hasDerivAt_id' _).const_mul (F * A * C ^ 2)).const_sub (r ^ 2 - q ^ 2)
  have hder2 : HasDerivAt (fun r ↦ r ^ 2 - q ^ 2 - F * A * C ^ 2 * t) _ r :=
    (((hasDerivAt_id' _).fun_pow 2).sub_const (q ^ 2)).sub_const (F * A * C ^ 2 * t)
  rw [hder1.deriv, hder2.deriv]
  field_simp
  ring

/-- With the front speed extended as FAC²/(2r) and the exact radial derivative, one forward Euler step of length u takes the level-set function from its value at time t to its exact value at time t + u. -/
theorem euler_step_exact_for_radial_level_set (r C F A t q u phi : ℝ) (hr : 0 < r) (hC : 0 < C) (hF : 0 < F) (hA : 0 < A) (ht : 0 < t)
    (hq : 0 < q) (hu : 0 < u) (ephi : phi = r ^ 2 - q ^ 2 - F * A * C ^ 2 * t) :
    phi - u * F * A * C ^ 2 / (2 * r) * deriv (fun r ↦ r ^ 2 - q ^ 2 - F * A * C ^ 2 * t) r = r ^ 2 - q ^ 2 - F * A * C ^ 2 * (t + u) := by
  subst ephi
  have hder : HasDerivAt (fun r ↦ r ^ 2 - q ^ 2 - F * A * C ^ 2 * t) _ r :=
    (((hasDerivAt_id' _).fun_pow 2).sub_const (q ^ 2)).sub_const (F * A * C ^ 2 * t)
  rw [hder.deriv]
  field_simp
  ring

end GrowthOfACircularIslandBy
